import Mathlib

/-!
# Algebra of a heat-conducting electron shock with and without viscosity

Electrons of constant mass m and γ = 5/3 flow steadily along x through a shock layer with Fourier heat conduction. Field, scattering and energy relaxation are set to zero across the layer. Velocities are in units of the upstream velocity, and θ = k_B·T/m is in units of its square. M is the upstream Mach number, so the upstream θ is 3/(5M²). u is the local velocity and u2 the downstream velocity. U and E0 are the conserved momentum flux and energy flux, each divided by the mass flux. The comments also use λ = κ/(k_B·j), with constant thermal conductivity κ and particle flux j. Without viscosity, momentum conservation gives θ = u(U − u); the downstream value is u2(U − u2) with or without viscosity.
-/

open Real

namespace AlgebraOfAHeatConductingElectron

/-- With θ = u(U − u), as holds without viscosity, the expression that energy conservation gives for λ·dθ/dx equals 2(1 − u)(u − u2). -/
theorem inviscid_temperature_gradient_factors_at_end_states (M u U E0 u2 : ℝ) (hM : 0 < M) (hu : 0 < u) (eU : U = 1 + 3 / (5 * M ^ 2))
    (eE0 : E0 = 1 / 2 + 5 * (U - 1) / 2) (eu2 : u2 = (M ^ 2 + 3) / (4 * M ^ 2)) :
    u ^ 2 / 2 + 5 * u * (U - u) / 2 - E0 = 2 * (1 - u) * (u - u2) := by
  subst eu2 eE0 eU
  field_simp
  ring

/-- With the viscous term eliminated through momentum conservation and θ set to its downstream value, the expression for λ·dθ/dx equals (u − u2)(U − (u + u2)/2). -/
theorem viscous_temperature_gradient_at_downstream_temperature (M u U E0 u2 : ℝ) (hM : 0 < M) (hu : 0 < u) (eU : U = 1 + 3 / (5 * M ^ 2))
    (eE0 : E0 = 1 / 2 + 5 * (U - 1) / 2) (eu2 : u2 = (M ^ 2 + 3) / (4 * M ^ 2)) :
    3 * u2 * (U - u2) / 2 - u ^ 2 / 2 + U * u - E0 = (u - u2) * (U - (u + u2) / 2) := by
  subst eu2 eE0 eU
  field_simp
  ring

/-- The ratio of downstream to upstream temperature is (5M² − 1)(M² + 3)/(16M²). -/
theorem downstream_to_upstream_temperature_ratio (M U u2 : ℝ) (hM : 0 < M) (eU : U = 1 + 3 / (5 * M ^ 2))
    (eu2 : u2 = (M ^ 2 + 3) / (4 * M ^ 2)) :
    u2 * (U - u2) / (3 / (5 * M ^ 2)) = (5 * M ^ 2 - 1) * (M ^ 2 + 3) / (16 * M ^ 2) := by
  subst eu2 eU
  field_simp
  ring

end AlgebraOfAHeatConductingElectron
